import Mathlib

/-!
# Variational rate over a parabolic barrier with tightening modes

In a transition state model of a molecule dissociating on a surface, dividing planes lie at position xs along the reaction coordinate, with the saddle point at xs = 0 and the product side at xs > 0. The potential energy is the barrier height minus ks·xs²/2. Motion along the coordinate is classical, with constant mass and kinetic energy separate from that of the transverse modes. There are ns harmonic transverse modes, whose frequencies vary as exp(bs·xs), with bs > 0 for tightening; all other modes are independent of xs. The thermal energy, Boltzmann constant times temperature, is ts. The transverse modes are classical in the rate expressions. For a quantised mode, us is its vibrational quantum ħω at the saddle point divided by the thermal energy.
-/

open Real

namespace VariationalRateOverAParabolicBarrier

/-- The logarithm of the rate through the plane at xs, relative to the rate through the saddle plane, has zero slope in xs at xs = ns·bs·ts/ks. -/
theorem log_rate_ratio_stationary_point (bs ks ns ts : ℝ) (hbs : 0 < bs) (hks : 0 < ks) (hns : 0 < ns) (hts : 0 < ts) :
    deriv (fun xs ↦ ks * xs ^ 2 / (2 * ts) - ns * bs * xs) (ns * bs * ts / ks) = 0 := by
  have hder : HasDerivAt (fun xs ↦ ks * xs ^ 2 / (2 * ts) - ns * bs * xs) _ (ns * bs * ts / ks) :=
    ((((hasDerivAt_id' _).fun_pow 2).const_mul ks).div_const (2 * ts)).fun_sub ((hasDerivAt_id' _).const_mul (ns * bs))
  rw [hder.deriv]
  grind

/-- At the plane xs = ns·bs·ts/ks, the logarithm of the rate relative to the saddle plane equals −ns²·bs²·ts/(2·ks). -/
theorem log_rate_ratio_at_stationary_point (bs ks ns ts : ℝ) (hbs : 0 < bs) (hks : 0 < ks) (hns : 0 < ns) (hts : 0 < ts) :
    ks * (ns * bs * ts / ks) ^ 2 / (2 * ts) - ns * bs * (ns * bs * ts / ks) = (-ns ^ 2) * bs ^ 2 * ts / (2 * ks) := by
  field_simp
  ring

/-- The rate factor with logarithm −ns²·bs²·ts/(2·ks) contributes −ns²·bs²·ts²/(2·ks) to the apparent activation energy, which is ts² times the derivative of the logarithm of the rate with respect to ts. -/
theorem activation_energy_shift_from_rate_factor (bs ks ns ts : ℝ) (hbs : 0 < bs) (hks : 0 < ks) (hns : 0 < ns) (hts : 0 < ts) :
    ts ^ 2 * deriv (fun ts ↦ (-ns ^ 2) * bs ^ 2 * ts / (2 * ks)) ts = (-ns ^ 2) * bs ^ 2 * ts ^ 2 / (2 * ks) := by
  have hder : HasDerivAt (fun ts ↦ (-ns ^ 2) * bs ^ 2 * ts / (2 * ks)) _ ts :=
    ((hasDerivAt_id' _).const_mul ((-ns ^ 2) * bs ^ 2)).div_const (2 * ks)
  rw [hder.deriv]
  ring

/-- The free energy of one quantised transverse mode, in units of the thermal energy, has the slope bs·y/tanh(y) along xs, where y = us·exp(bs·xs)/2 is half the local vibrational quantum in the same units. -/
theorem quantised_mode_free_energy_slope (xs bs us : ℝ) (hxs : 0 < xs) (hbs : 0 < bs) (hus : 0 < us) :
    deriv (fun xs ↦ log (2 * sinh (us * exp (bs * xs) / 2))) xs = bs * (us * exp (bs * xs) / 2) / tanh (us * exp (bs * xs) / 2) := by
  have hder : HasDerivAt (fun xs ↦ log (2 * sinh (us * exp (bs * xs) / 2))) _ xs :=
    (((((hasDerivAt_id' _).const_mul bs).exp.const_mul us).div_const 2).sinh.const_mul 2).log (by positivity)
  rw [hder.deriv]
  rw [Real.tanh_eq_sinh_div_cosh]
  field_simp

end VariationalRateOverAParabolicBarrier
